import Mathlib

/-!
# Detached length of a zipping cantilever

A conducting cantilever (small-slope Euler–Bernoulli beam) is clamped at height gv above a dielectric-coated electrode. A fixed voltage Vv holds it flat beyond a detached span of length sv; x is the distance from the clamp. The beam has width bv, thickness tv, modulus Ev, bending stiffness Bv = Ev·bv·tv³/12 and natural curvature kv. The field is locally parallel-plate; ev is the vacuum permittivity, dv the dielectric's thickness divided by its relative permittivity, and Gv = ev·bv·Vv²/(2·dv) the electrostatic energy gained per unit contact length. Neglecting the open-gap field, the span's height is the cubic h = gv(1−3ξ²+2ξ³), with ξ = x/sv. Retaining that field, H = Bv(h′h‴−h″²/2) − Gv·dv/(h+dv) is constant along detached parts and equals −Gv at contact edges. The variable u is 1−ξ in the cubic, and the local gap in the electrostatic energy.
-/

open Real

namespace DetachedLengthOfAZippingCantilever

/-- The cubic profile of the detached span factors as gv(1 − ξ)²(1 + 2ξ), with ξ = x/sv. -/
theorem span_profile_factored (x sv gv : ℝ) (hx : 0 < x) (hsv : 0 < sv) (hgv : 0 < gv) :
    gv * (1 - 3 * (x / sv) ^ 2 + 2 * (x / sv) ^ 3) = gv * (1 - x / sv) ^ 2 * (1 + 2 * x / sv) := by
  ring

/-- The derivative of the cubic profile with respect to x is −(6·gv/sv)·ξ(1 − ξ), with ξ = x/sv. -/
theorem span_profile_slope (x sv gv : ℝ) (hx : 0 < x) (hsv : 0 < sv) (hgv : 0 < gv) :
    deriv (fun x ↦ gv * (1 - 3 * (x / sv) ^ 2 + 2 * (x / sv) ^ 3)) x = (-6) * gv / sv * (x / sv) * (1 - x / sv) := by
  have hder : HasDerivAt (fun x ↦ gv * (1 - 3 * (x / sv) ^ 2 + 2 * (x / sv) ^ 3)) _ x :=
    ((((((hasDerivAt_id' _).div_const sv).fun_pow 2).const_mul 3).const_sub 1).fun_add ((((hasDerivAt_id' _).div_const sv).fun_pow 3).const_mul 2)).const_mul gv
  rw [hder.deriv]
  ring

/-- At the midpoint x = sv/2 of the span, the cubic profile has slope −3·gv/(2·sv). -/
theorem span_slope_at_midpoint (sv gv : ℝ) (hsv : 0 < sv) (hgv : 0 < gv) :
    deriv (fun x ↦ gv * (1 - 3 * (x / sv) ^ 2 + 2 * (x / sv) ^ 3)) (sv / 2) = (-3) * gv / (2 * sv) := by
  have hder : HasDerivAt (fun x ↦ gv * (1 - 3 * (x / sv) ^ 2 + 2 * (x / sv) ^ 3)) _ (sv / 2) :=
    ((((((hasDerivAt_id' _).div_const sv).fun_pow 2).const_mul 3).const_sub 1).fun_add ((((hasDerivAt_id' _).div_const sv).fun_pow 3).const_mul 2)).const_mul gv
  rw [hder.deriv]
  field_simp
  ring

/-- With the second moment of area I = bv·tv³/12, the expression 36·Ev·I·gv²·dv/(ev·bv·Vv²) for the fourth power of the detached length equals 3·Ev·tv³·gv²·dv/(ev·Vv²), which does not contain the width. -/
theorem width_cancels_in_detached_length (gv dv bv Vv ev tv Ev : ℝ) (hgv : 0 < gv) (hdv : 0 < dv) (hbv : 0 < bv) (hVv : 0 < Vv)
    (hev : 0 < ev) (htv : 0 < tv) (hEv : 0 < Ev) :
    36 * Ev * (bv * tv ^ 3 / 12) * gv ^ 2 * dv / (ev * bv * Vv ^ 2) = 3 * Ev * tv ^ 3 * gv ^ 2 * dv / (ev * Vv ^ 2) := by
  field_simp
  ring

/-- In terms of u = 1 − ξ, the distance from the contact edge as a fraction of the span, the normalised cubic profile h/gv is u²(3 − 2u). -/
theorem span_profile_from_contact_edge (u : ℝ) (hu : 0 < u) :
    1 - 3 * (1 - u) ^ 2 + 2 * (1 - u) ^ 3 = u ^ 2 * (3 - 2 * u) := by
  ring

/-- The electrostatic energy per unit length at fixed voltage, −ev·bv·Vv²/(2(u + dv)), has derivative Gv·dv/(u + dv)² with respect to the local gap u, with Gv written out as ev·bv·Vv²/(2·dv). This is the downward force per unit length on the beam. -/
theorem electrostatic_energy_gap_derivative (u dv bv Vv ev : ℝ) (hu : 0 < u) (hdv : 0 < dv) (hbv : 0 < bv) (hVv : 0 < Vv)
    (hev : 0 < ev) :
    deriv (fun u ↦ (-ev) * bv * Vv ^ 2 / (2 * (u + dv))) u = ev * bv * Vv ^ 2 / (2 * dv) * dv / (u + dv) ^ 2 := by
  have hder : HasDerivAt (fun u ↦ (-ev) * bv * Vv ^ 2 / (2 * (u + dv))) _ u :=
    (hasDerivAt_const _ ((-ev) * bv * Vv ^ 2)).fun_div (((hasDerivAt_id' _).add_const dv).const_mul 2) (by positivity)
  rw [hder.deriv]
  field_simp
  ring

/-- At a free end, where h″ = kv and h‴ = 0, the tip height h = dv·Γκ/(Gv − Γκ) gives H = −Gv, provided the denominators are nonzero. Here Γκ = Bv·kv²/2 is the energy per unit length needed to flatten the curl. -/
theorem lifted_tip_height_satisfies_first_integral (Bv Gv kv dv : ℝ) (hBv : 0 < Bv) (hGv : 0 < Gv) (hkv : 0 < kv) (hdv : 0 < dv)
    (hne : dv * (Bv * kv ^ 2 / 2) / (Gv - Bv * kv ^ 2 / 2) + dv ≠ 0)
    (hne1 : Gv - Bv * kv ^ 2 / 2 ≠ 0) :
    (-Bv) * kv ^ 2 / 2 - Gv * dv / (dv * (Bv * kv ^ 2 / 2) / (Gv - Bv * kv ^ 2 / 2) + dv) = -Gv := by
  grind

end DetachedLengthOfAZippingCantilever
